import Mathlib

/-!
# Logarithmic recoil correction to the 1S hyperfine interval

Two point particles of spin 1/2 with g = 2, opposite charges ±e and masses m1, m2 are bound in the 1S state (ħ = c = 1). Both mu and mr denote the reduced mass, al is the fine-structure constant α, r the separation, and xm = mr²/(m1·m2).

The tensor interaction t·S₁₂/r³ admixes a D wave. Its radial factor near the origin, −mu·t/(3r) + 2·al·mu²·t/9, is a premise.

A weight w is a relative correction w·α²·ln(1/α) to the hyperfine interval. The weights are premises: wD and wK (Darwin and p⁴ kinetic terms, each combined with the spin-spin contact term), wV (vertex corrections), wS (two-photon seagull), 4xm/3 (iterated spin-spin contact term), 4xm (magnetic exchange of convection currents), 5xm/12 (iterated tensor term), 2xm (retardation) and xm/4 (Coulomb exchange between spins).
-/

open Real

namespace LogarithmicRecoilCorrectionToTheS

/-- The product of the tensor strength t/r³, the S-wave factor 1 − mu·al·r and the D-wave radial factor contains 1/r³ with the coefficient 5·al·mu²·t²/9. The coefficient is computed as the derivative at r = 0 of this product times r⁴. -/
theorem tensor_term_inverse_cube_coefficient (mu al t : ℝ) (hmu : 0 < mu) (hal : 0 < al) (ht : 0 < t) :
    deriv (fun r ↦ t * (1 - mu * al * r) * ((-mu) * t / 3 + 2 * al * mu ^ 2 * t / 9 * r)) 0 = 5 * al * mu ^ 2 * t ^ 2 / 9 := by
  have hder : HasDerivAt (fun r ↦ t * (1 - mu * al * r) * ((-mu) * t / 3 + 2 * al * mu ^ 2 * t / 9 * r)) _ 0 :=
    ((((hasDerivAt_id' _).const_mul (mu * al)).const_sub 1).const_mul t).fun_mul (((hasDerivAt_id' _).const_mul (2 * al * mu ^ 2 * t / 9)).const_add ((-mu) * t / 3))
  rw [hder.deriv]
  ring

/-- For any positive masses m1 and m2, the nine weights add up to 2·xm, that is, to 2·mr²/(m1·m2). -/
theorem sum_of_hyperfine_log_weights_eq_two_xm (m1 m2 mr wD wK wS wV xm : ℝ) (hm1 : 0 < m1) (hm2 : 0 < m2)
    (emr : mr = m1 * m2 / (m1 + m2)) (ewD : wD = (-mr ^ 2) * (1 / m1 ^ 2 + 1 / m2 ^ 2))
    (ewK : wK = 2 * mr ^ 3 * (1 / m1 ^ 3 + 1 / m2 ^ 3))
    (ewS : wS = (-2) * mr / m1 - 2 * mr / m2) (ewV : wV = mr ^ 2 * (1 / m1 ^ 2 + 1 / m2 ^ 2))
    (exm : xm = mr ^ 2 / (m1 * m2)) :
    wD + wK + 4 * xm / 3 + 4 * xm + 5 * xm / 12 + wV + 2 * xm + xm / 4 + wS = 2 * xm := by
  subst exm ewV ewS ewK ewD emr
  field_simp
  ring

end LogarithmicRecoilCorrectionToTheS
